import Mathlib

/-!
# Back-diffusion of water vapour against a nitrogen purge

Nitrogen flows steadily through a straight line from a pump outlet to a wet scrubber, while water vapour diffuses against it. The gas is ideal and in the continuum regime, temperature and pressure are uniform, and speed and composition are uniform over each cross-section. Any water flux is too small to change the total flow. The diffusion coefficient follows from the first Chapman–Enskog approximation for hard spheres.

x is the distance from the outlet, l the line length, v the molar-average speed toward the scrubber and q the diffusion coefficient. y0 and yL are the water mole fractions at outlet and scrubber end; yz and yp are those at x without and with water consumption at the outlet. fl is the molar flow of nitrogen, ar the cross-section, pr the pressure, Nav Avogadro's constant, kt Boltzmann's constant times temperature, ms the reduced mass of water and nitrogen, and ds their centre-to-centre collision distance.
-/

open Real

namespace BackDiffusionOfWaterVapourAgainst

/-- For the exponential mole fraction profile without water consumption, the flow of water toward the scrubber and its diffusion toward the pump cancel at every position x. -/
theorem water_flux_zero_for_exponential_profile (x l v q yL yz : ℝ) (hx : 0 < x) (hl : 0 < l) (hv : 0 < v) (hq : 0 < q) (hyL : 0 < yL)
    (eyz : yz = yL * exp ((-v) * (l - x) / q)) :
    v * yz - q * deriv (fun x ↦ yL * exp ((-v) * (l - x) / q)) x = 0 := by
  subst eyz
  have hder : HasDerivAt (fun x ↦ yL * exp ((-v) * (l - x) / q)) _ x :=
    ((((hasDerivAt_id' _).const_sub l).const_mul (-v)).div_const q).exp.const_mul yL
  rw [hder.deriv]
  field_simp
  ring

/-- At fixed molar flow, temperature and geometry, the derivative of the exponent (speed times line length divided by diffusion coefficient) with respect to pressure is zero. -/
theorem deriv_purge_exponent_wrt_pressure_eq_zero (l kt ms ds fl ar Nav pr : ℝ) (hl : 0 < l) (hkt : 0 < kt) (hms : 0 < ms) (hds : 0 < ds)
    (hfl : 0 < fl) (har : 0 < ar) (hNav : 0 < Nav) (hpr : 0 < pr) :
    deriv (fun pr ↦ fl * Nav * kt / (pr * ar) * l / (3 * kt / (8 * pr * ds ^ 2) * √(kt / (2 * π * ms)))) pr = 0 := by
  have hder : HasDerivAt (fun pr ↦ fl * Nav * kt / (pr * ar) * l / (3 * kt / (8 * pr * ds ^ 2) * √(kt / (2 * π * ms)))) _ pr :=
    (((hasDerivAt_const _ (fl * Nav * kt)).fun_div ((hasDerivAt_id' _).mul_const ar) (by positivity)).mul_const l).fun_div (((hasDerivAt_const _ (3 * kt)).fun_div (((hasDerivAt_id' _).const_mul 8).mul_const (ds ^ 2)) (by positivity)).mul_const (√(kt / (2 * π * ms)))) (by positivity)
  rw [hder.deriv]
  field_simp
  ring

/-- The mole fraction profile with water consumption takes the value y0 at the pump outlet. -/
theorem consumption_profile_at_pump_outlet (l v q yL y0 : ℝ) (hl : 0 < l) (hv : 0 < v) (hq : 0 < q) (hyL : 0 < yL) (hy0 : 0 < y0)
    (hne : exp (v * l / q) - 1 ≠ 0) :
    y0 + (yL - y0) * (exp (v * 0 / q) - 1) / (exp (v * l / q) - 1) = y0 := by
  norm_num

/-- The mole fraction profile with water consumption takes the value yL at the scrubber end. -/
theorem consumption_profile_at_scrubber_end (l v q yL y0 : ℝ) (hl : 0 < l) (hv : 0 < v) (hq : 0 < q) (hyL : 0 < yL) (hy0 : 0 < y0)
    (hne : exp (v * l / q) - 1 ≠ 0) :
    y0 + (yL - y0) * (exp (v * l / q) - 1) / (exp (v * l / q) - 1) = yL := by
  field_simp
  ring

/-- For the profile with water consumption, the water flux toward the pump divided by the total molar concentration is v (yL − y0 exp(v l/q)) / (exp(v l/q) − 1), the same at every position x. -/
theorem water_flux_toward_pump_from_end_values (x l v q yL y0 yp : ℝ) (hx : 0 < x) (hl : 0 < l) (hv : 0 < v) (hq : 0 < q) (hyL : 0 < yL)
    (hy0 : 0 < y0) (hne : exp (v * l / q) - 1 ≠ 0)
    (eyp : yp = y0 + (yL - y0) * (exp (v * x / q) - 1) / (exp (v * l / q) - 1)) :
    q * deriv (fun x ↦ y0 + (yL - y0) * (exp (v * x / q) - 1) / (exp (v * l / q) - 1)) x - v * yp = v * (yL - y0 * exp (v * l / q)) / (exp (v * l / q) - 1) := by
  subst eyp
  have hder : HasDerivAt (fun x ↦ y0 + (yL - y0) * (exp (v * x / q) - 1) / (exp (v * l / q) - 1)) _ x :=
    ((((((hasDerivAt_id' _).const_mul v).div_const q).exp.sub_const 1).const_mul (yL - y0)).div_const (exp (v * l / q) - 1)).const_add y0
  rw [hder.deriv]
  field_simp
  ring

end BackDiffusionOfWaterVapourAgainst
